import Mathlib

/-!
# Classical scattering by an inverse-power potential: exponent and deflection integral

An ion scatters classically and elastically from an atom in the repulsive potential V(r) = C/rˢ, with centre-of-mass energy E_c, deflection angle θ and impact parameter p. The scattering function f is defined by dσ = πa² f(x) dx/x², where a is the screening length, x = ε sin(θ/2), and ε is the reduced energy. In the small-angle impulse approximation, ln f is linear in ln x with slope Bsym = 1 − 2/s, so s = 2/(1 − Bsym).

For s = 3, the exact deflection integral contains the radicand 1 − w² − uw³, with w = p/r and u = V(p)/E_c. The symbol q is the potential at closest approach divided by E_c, so u = q/(√(1 − q))³. The symbol v is the rescaled integration variable, w = √(1 − q)·v, which equals the distance of closest approach divided by r.
-/

open Real

namespace ClassicalScatteringByAnInversePower

/-- For a positive slope Bsym ≠ 1, the derivative of the potential exponent s = 2/(1 − Bsym) with respect to Bsym equals s²/2. -/
theorem deriv_exponent_wrt_slope_eq_half_exponent_sq (Bsym : ℝ) (hBsym : 0 < Bsym) (hne : 1 - Bsym ≠ 0) :
    deriv (fun Bsym ↦ 2 / (1 - Bsym)) Bsym = (2 / (1 - Bsym)) ^ 2 / 2 := by
  have hder : HasDerivAt (fun Bsym ↦ 2 / (1 - Bsym)) _ Bsym :=
    (hasDerivAt_const _ 2).fun_div ((hasDerivAt_id' _).const_sub 1) hne
  rw [hder.deriv]
  field_simp
  ring

/-- For 0 < q < 1 and v > 0, the radicand 1 − w² − uw³ of the deflection integral for the inverse-cube potential, with w = √(1 − q)·v and u = q/(√(1 − q))³, factors as (1 − v²)(1 + qv²/(1 + v)). -/
theorem inverse_cube_deflection_radicand_factorization (q v : ℝ) (hq : 0 < q) (hv : 0 < v) (hne : (√(1 - q)) ^ 3 ≠ 0) :
    1 - (1 - q) * v ^ 2 - q / (√(1 - q)) ^ 3 * (√(1 - q) * v) ^ 3 = (1 - v ^ 2) * (1 + q * v ^ 2 / (1 + v)) := by
  grind

end ClassicalScatteringByAnInversePower
